import Mathlib

/-!
# The Sayre equation for two species of Gaussian atoms: Woolfson's coefficients and exponent identities

Woolfson's equation F = A·G + B·T extends the Sayre equation to two species; F, G, T are the structure factors of the electron density, its square and its cube at reflection h. Atoms are Gaussians Z(p/π)^(3/2)·exp(−pr²) with common p and electron number Z = za or zb. An atom, its square and its cube have transforms f = Z·ga1, g = Z²·ga2, t = Z³·ga3, where ga1 = exp(−π²|h|²/p), ga2 = (p/(2π))^(3/2)·exp(−π²|h|²/(2p)), ga3 = (p/π)³·3^(−3/2)·exp(−π²|h|²/(3p)); the theorems treat these as positive numbers. Neglecting overlap, A and B solve f = A·g + B·t for both species, with determinant Dg.

G and T are also sums over reciprocal-lattice vectors k containing products exp(−π²|k|²/al)·exp(−π²|h−k|²/be), with direct-space Gaussian exponents al, be; q and hs are components of k and h along one axis. (u1,u2), (v1,v2), (w1,w2) are Cartesian coordinates of three atomic centres in their plane.
-/

open Real

namespace TheSayreEquationForTwoSpecies

/-- For two Gaussian species with a common exponent, the determinant of the equations for A and B factorises as za²·zb²·(zb − za)·ga2·ga3. -/
theorem two_species_determinant_factorises (za zb ga2 ga3 Dg : ℝ) (hza : 0 < za) (hzb : 0 < zb) (hga2 : 0 < ga2) (hga3 : 0 < ga3)
    (eDg : Dg = za ^ 2 * ga2 * zb ^ 3 * ga3 - zb ^ 2 * ga2 * za ^ 3 * ga3) :
    Dg = za ^ 2 * zb ^ 2 * (zb - za) * ga2 * ga3 := by
  subst eDg
  ring

/-- If the determinant is nonzero, the Cramer's-rule quotient for A, the coefficient of G, equals (za + zb)·ga1/(za·zb·ga2). -/
theorem woolfson_quadratic_coefficient_for_gaussians (za zb ga1 ga2 ga3 Dg : ℝ) (hza : 0 < za) (hzb : 0 < zb) (hga1 : 0 < ga1)
    (hga2 : 0 < ga2) (hga3 : 0 < ga3) (hne : Dg ≠ 0)
    (eDg : Dg = za ^ 2 * ga2 * zb ^ 3 * ga3 - zb ^ 2 * ga2 * za ^ 3 * ga3) :
    (za * ga1 * zb ^ 3 * ga3 - zb * ga1 * za ^ 3 * ga3) / Dg = (za + zb) * ga1 / (za * zb * ga2) := by
  subst eDg
  grind

/-- If the determinant is nonzero, the Cramer's-rule quotient for B, the coefficient of T, equals −ga1/(za·zb·ga3). -/
theorem woolfson_cubic_coefficient_for_gaussians (za zb ga1 ga2 ga3 Dg : ℝ) (hza : 0 < za) (hzb : 0 < zb) (hga1 : 0 < ga1)
    (hga2 : 0 < ga2) (hga3 : 0 < ga3) (hne : Dg ≠ 0)
    (eDg : Dg = za ^ 2 * ga2 * zb ^ 3 * ga3 - zb ^ 2 * ga2 * za ^ 3 * ga3) :
    (za ^ 2 * ga2 * zb * ga1 - zb ^ 2 * ga2 * za * ga1) / Dg = (-ga1) / (za * zb * ga3) := by
  subst eDg
  grind

/-- Along one axis, with positive components and exponents, q²/al + (hs − q)²/be equals the squared distance of q from al·hs/(al + be), divided by the reduced exponent al·be/(al + be), plus the term hs²/(al + be). -/
theorem gaussian_product_completed_square (al be q hs : ℝ) (hal : 0 < al) (hbe : 0 < be) (hq : 0 < q) (hhs : 0 < hs) :
    q ^ 2 / al + (hs - q) ^ 2 / be = (q - al * hs / (al + be)) ^ 2 * (al + be) / (al * be) + hs ^ 2 / (al + be) := by
  field_simp
  ring

/-- Along one axis, with positive components and a common positive exponent al, q²/al + (hs − q)²/al equals the square 2(q − hs/2)²/al, centred at hs/2, plus the term hs²/(2·al). -/
theorem equal_exponent_completed_square (al q hs : ℝ) (hal : 0 < al) (hq : 0 < q) (hhs : 0 < hs) :
    q ^ 2 / al + (hs - q) ^ 2 / al = 2 * (q - hs / 2) ^ 2 / al + hs ^ 2 / (2 * al) := by
  ring

/-- For three centres in a plane, with positive coordinates, half the squared distance between the first two plus two thirds of the squared distance from their midpoint to the third equals one third of the sum of the three squared pair distances. -/
theorem apollonius_identity_for_three_centres (u1 u2 v1 v2 w1 w2 : ℝ) (hu1 : 0 < u1) (hu2 : 0 < u2) (hv1 : 0 < v1) (hv2 : 0 < v2)
    (hw1 : 0 < w1) (hw2 : 0 < w2) :
    ((u1 - v1) ^ 2 + (u2 - v2) ^ 2) / 2 + 2 / 3 * ((w1 - (u1 + v1) / 2) ^ 2 + (w2 - (u2 + v2) / 2) ^ 2) = ((u1 - v1) ^ 2 + (u2 - v2) ^ 2 + (u1 - w1) ^ 2 + (u2 - w2) ^ 2 + (v1 - w1) ^ 2 + (v2 - w2) ^ 2) / 3 := by
  ring

end TheSayreEquationForTwoSpecies
